import Mathlib

/-!
# Power share of the even supermode in a silicon guide coupled to an InP membrane

A silicon guide (propagation constant β_a alone) lies under an InP membrane (β_b alone), separated by an oxide gap. The model is planar, lossless and TE, in the weak-coupling limit, where the overlap of the two normalised isolated modes is neglected. It is taken as given that the even supermode combines these modes with amplitudes A (silicon) and B (membrane) in the ratio A : B = (Om + dd) : kk, and that the silicon carries the power fraction A²/(A² + B²).

Here dd is the half-mismatch δ = (β_a − β_b)/2, kk is the coupling coefficient κ > 0, Om is Ω = √(δ² + κ²), half the splitting of the two supermodes' propagation constants, and Pform is the expression (1 + δ/Ω)/2.
-/

open Real

namespace PowerShareOfTheEvenSupermode

/-- The silicon power fraction of the even supermode, written from its amplitude ratio as (Ω + δ)²/((Ω + δ)² + κ²), equals (1 + δ/Ω)/2. -/
theorem even_supermode_silicon_fraction_closed_form (kk dd Om Pform : ℝ) (hkk : 0 < kk) (hne : Om ≠ 0) (hne1 : (Om + dd) ^ 2 + kk ^ 2 ≠ 0)
    (eOm : Om = √(dd ^ 2 + kk ^ 2)) (ePform : Pform = (1 + dd / Om) / 2) :
    (Om + dd) ^ 2 / ((Om + dd) ^ 2 + kk ^ 2) = Pform := by
  subst ePform eOm
  grind

/-- At fixed coupling κ, the derivative of the silicon power fraction (1 + δ/√(δ² + κ²))/2 with respect to the half-mismatch δ is κ²/(2Ω³). -/
theorem deriv_silicon_fraction_wrt_half_mismatch (kk dd Om : ℝ) (hkk : 0 < kk) (hne : √(dd ^ 2 + kk ^ 2) ≠ 0) (hne1 : 2 * Om ^ 3 ≠ 0)
    (eOm : Om = √(dd ^ 2 + kk ^ 2)) :
    deriv (fun dd ↦ (1 + dd / √(dd ^ 2 + kk ^ 2)) / 2) dd = kk ^ 2 / (2 * Om ^ 3) := by
  subst eOm
  have hder : HasDerivAt (fun dd ↦ (1 + dd / √(dd ^ 2 + kk ^ 2)) / 2) _ dd :=
    (((hasDerivAt_id' _).fun_div ((((hasDerivAt_id' _).fun_pow 2).add_const (kk ^ 2)).sqrt (by positivity)) hne).const_add 1).div_const 2
  rw [hder.deriv]
  field_simp
  rw [Real.sq_sqrt (by positivity)]
  ring

end PowerShareOfTheEvenSupermode
